import Mathlib

/-!
# Current exponent of the electromigration lifetime of a copper line

A copper line fails by electromigration at fixed temperature in two successive stages. First, the tensile stress at the cathode end rises from its initial value in proportion to j√t, where t is time, until a void nucleates at a critical stress. The void then lengthens at a constant speed proportional to j up to the length at failure. Here j is the current density in the intact copper. The nucleation time is a / j² and the growth time is b / j, with a and b independent of j, so the lifetime is a / j² + b / j. The local current exponent is the negative derivative of the logarithm of the lifetime with respect to ln j. Two tests at the current densities u and v have the median lifetimes p and q. They fix a and b, and with them the predicted lifetime at j.
-/

open Real

namespace CurrentExponentOfTheElectromigrationLifetime

/-- The local current exponent equals 1 plus the fraction of the lifetime spent on nucleation. -/
theorem local_exponent_eq_one_add_nucleation_fraction (a b j : ℝ) (ha : 0 < a) (hb : 0 < b) (hj : 0 < j) :
    (-j) * deriv (fun j ↦ log (a / j ^ 2 + b / j)) j = 1 + a / j ^ 2 / (a / j ^ 2 + b / j) := by
  have hder : HasDerivAt (fun j ↦ log (a / j ^ 2 + b / j)) _ j :=
    (((hasDerivAt_const _ a).fun_div ((hasDerivAt_id' _).fun_pow 2) (by positivity)).fun_add ((hasDerivAt_const _ b).fun_div (hasDerivAt_id' _) (by positivity))).log (by positivity)
  rw [hder.deriv]
  field_simp
  ring

/-- The local current exponent equals (j + 2j⁎) / (j + j⁎), where j⁎ = a / b is the current density at which nucleation and growth take equal times. -/
theorem local_exponent_eq_crossover_form (a b j : ℝ) (ha : 0 < a) (hb : 0 < b) (hj : 0 < j) :
    (-j) * deriv (fun j ↦ log (a / j ^ 2 + b / j)) j = (j + 2 * a / b) / (j + a / b) := by
  have hder : HasDerivAt (fun j ↦ log (a / j ^ 2 + b / j)) _ j :=
    (((hasDerivAt_const _ a).fun_div ((hasDerivAt_id' _).fun_pow 2) (by positivity)).fun_add ((hasDerivAt_const _ b).fun_div (hasDerivAt_id' _) (by positivity))).log (by positivity)
  rw [hder.deriv]
  field_simp
  ring

/-- The derivative of the local current exponent, written as (j + 2j⁎) / (j + j⁎) with j⁎ = a / b, with respect to the current density j is −j⁎ / (j + j⁎)². -/
theorem deriv_local_exponent_crossover_form (a b j : ℝ) (ha : 0 < a) (hb : 0 < b) (hj : 0 < j) :
    deriv (fun j ↦ (j + 2 * a / b) / (j + a / b)) j = (-(a / b)) / (j + a / b) ^ 2 := by
  have hder : HasDerivAt (fun j ↦ (j + 2 * a / b) / (j + a / b)) _ j :=
    ((hasDerivAt_id' _).add_const (2 * a / b)).fun_div ((hasDerivAt_id' _).add_const (a / b)) (by positivity)
  rw [hder.deriv]
  ring

/-- The derivative of the predicted lifetime at j with respect to the median lifetime p of the test at u is u²(v − j) / (j²(v − u)). -/
theorem deriv_predicted_lifetime_wrt_first_lifetime (j u v p q : ℝ) (hj : 0 < j) (hu : 0 < u) (hv : 0 < v) (hp : 0 < p) (hq : 0 < q)
    (hne : v - u ≠ 0) (hne1 : j ^ 2 * (v - u) ≠ 0) :
    deriv (fun p ↦ u * v * (u * p - v * q) / (v - u) / j ^ 2 + (v ^ 2 * q - u ^ 2 * p) / (v - u) / j) p = u ^ 2 * (v - j) / (j ^ 2 * (v - u)) := by
  have hder : HasDerivAt (fun p ↦ u * v * (u * p - v * q) / (v - u) / j ^ 2 + (v ^ 2 * q - u ^ 2 * p) / (v - u) / j) _ p :=
    ((((((hasDerivAt_id' _).const_mul u).sub_const (v * q)).const_mul (u * v)).div_const (v - u)).div_const (j ^ 2)).fun_add (((((hasDerivAt_id' _).const_mul (u ^ 2)).const_sub (v ^ 2 * q)).div_const (v - u)).div_const j)
  rw [hder.deriv]
  field_simp
  ring

/-- The derivative of the predicted lifetime at j with respect to the median lifetime q of the test at v is −v²(u − j) / (j²(v − u)). -/
theorem deriv_predicted_lifetime_wrt_second_lifetime (j u v p q : ℝ) (hj : 0 < j) (hu : 0 < u) (hv : 0 < v) (hp : 0 < p) (hq : 0 < q)
    (hne : v - u ≠ 0) (hne1 : j ^ 2 * (v - u) ≠ 0) :
    deriv (fun q ↦ u * v * (u * p - v * q) / (v - u) / j ^ 2 + (v ^ 2 * q - u ^ 2 * p) / (v - u) / j) q = (-v ^ 2) * (u - j) / (j ^ 2 * (v - u)) := by
  have hder : HasDerivAt (fun q ↦ u * v * (u * p - v * q) / (v - u) / j ^ 2 + (v ^ 2 * q - u ^ 2 * p) / (v - u) / j) _ q :=
    ((((((hasDerivAt_id' _).const_mul v).const_sub (u * p)).const_mul (u * v)).div_const (v - u)).div_const (j ^ 2)).fun_add (((((hasDerivAt_id' _).const_mul (v ^ 2)).sub_const (u ^ 2 * p)).div_const (v - u)).div_const j)
  rw [hder.deriv]
  field_simp
  ring

end CurrentExponentOfTheElectromigrationLifetime
